import Mathlib

/-!
# Ginzburg–Landau vortex lattice near the upper critical field: energy identities and magnetisation

An isotropic Ginzburg–Landau superconductor, a long cylinder parallel to the applied field Hv, holds a periodic vortex lattice just below the upper critical field Hu. Its reduced Gibbs energy is the cell average of |Dψ|²+uρ−ρ+ρ²/2+κ²(u−h)², with order parameter ψ, ρ=|ψ|², D=Πx−iΠy and Π=−i∇+A.

Here kap is the Ginzburg–Landau parameter κ, gs is γ=1−1/(2κ²), hh is h=Hv/Hu, dd is δ=1−h, and uu is u, the local induction divided by μ₀Hu. rr is the local ρ in the first theorem and its cell average ⟨ρ⟩ in the second. bb is β=⟨ρ²⟩/⟨ρ⟩², in the magnetisation theorem its field-independent lowest-Landau-level value β_A.

The lowest-level wave function sums Gaussians exp[−(x+qq·n)²/2] times phases. x is a coordinate across the field and qq the spacing of the Gaussians' centres, both in magnetic lengths; n and n2 label terms.
-/

open Real

namespace GinzburgLandauVortexLatticeNearThe

/-- The terms uρ − ρ + ρ²/2 + κ²(u − h)² of the Gibbs energy density equal κ²(u − h + ρ/(2κ²))² − (1 − h)ρ + γρ²/2. -/
theorem gibbs_density_complete_square_in_induction (hh rr kap uu gs : ℝ) (hhh : 0 < hh) (hrr : 0 < rr) (hkap : 0 < kap)
    (egs : gs = 1 - 1 / (2 * kap ^ 2)) :
    uu * rr - rr + rr ^ 2 / 2 + kap ^ 2 * (uu - hh) ^ 2 = kap ^ 2 * (uu - hh + rr / (2 * kap ^ 2)) ^ 2 - (1 - hh) * rr + gs * rr ^ 2 / 2 := by
  subst egs
  field_simp
  ring

/-- For γβ ≠ 0, the terms −δ⟨ρ⟩ + γβ⟨ρ⟩²/2 of the Gibbs energy equal (γβ/2)(⟨ρ⟩ − δ/(γβ))² − δ²/(2γβ). -/
theorem gibbs_energy_complete_square_in_mean_density (rr bb dd kap gs : ℝ) (hrr : 0 < rr) (hbb : 0 < bb) (hdd : 0 < dd) (hkap : 0 < kap)
    (hne : gs * bb ≠ 0) (hne1 : 2 * gs * bb ≠ 0) (egs : gs = 1 - 1 / (2 * kap ^ 2)) :
    (-dd) * rr + gs * bb * rr ^ 2 / 2 = gs * bb / 2 * (rr - dd / (gs * bb)) ^ 2 - dd ^ 2 / (2 * gs * bb) := by
  subst egs
  grind

/-- Take the leading-order Gibbs energy density relative to the normal state, divided by μ₀, to be −(Hu − Hv)²/(2(2κ² − 1)β_A). Minus its derivative with respect to the applied field Hv, the magnetisation, is −(Hu − Hv)/((2κ² − 1)β_A). -/
theorem magnetisation_from_field_derivative_of_gibbs_energy (bb kap Hv Hu : ℝ) (hbb : 0 < bb) (hkap : 0 < kap) (hne : 2 * (2 * kap ^ 2 - 1) * bb ≠ 0)
    (hne1 : (2 * kap ^ 2 - 1) * bb ≠ 0) :
    -deriv (fun Hv ↦ (-(Hu - Hv) ^ 2) / (2 * (2 * kap ^ 2 - 1) * bb)) Hv = (-(Hu - Hv)) / ((2 * kap ^ 2 - 1) * bb) := by
  have hder : HasDerivAt (fun Hv ↦ (-(Hu - Hv) ^ 2) / (2 * (2 * kap ^ 2 - 1) * bb)) _ Hv :=
    (((hasDerivAt_id' _).const_sub Hu).fun_pow 2).fun_neg.div_const (2 * (2 * kap ^ 2 - 1) * bb)
  rw [hder.deriv]
  field_simp
  ring

/-- For positive n and n2, the exponents of the two lowest-Landau-level Gaussians with these labels add up to −(x + qq·(n + n2)/2)² − qq²(n − n2)²/4. -/
theorem landau_gaussian_exponents_sum_in_mean_and_difference (x qq n n2 : ℝ) (hqq : 0 < qq) (hn : 0 < n) (hn2 : 0 < n2) :
    (-(x + qq * n) ^ 2) / 2 - (x + qq * n2) ^ 2 / 2 = (-(x + qq * (n + n2) / 2) ^ 2) - qq ^ 2 * (n - n2) ^ 2 / 4 := by
  ring

end GinzburgLandauVortexLatticeNearThe
